import Mathlib

/-!
# Stress relaxation and boundary growth after island coalescence

A metal film grows from parallel semicylindrical islands whose radius increases at a constant rate. After neighbours touch, a grain boundary grows upwards between them in layers. The uppermost layer starts in tension and relaxes exponentially towards a compressive stress. Tension counts as positive.

In the first theorem, ts is the exposure time of the layer, ks the relaxation rate, ST the initial tensile stress, SC the magnitude of the compressive limit (the limit itself is −SC), and relax the layer stress at time ts.

In the second, y is the boundary height divided by half the spacing of the island axes. The radial growth rate divided by the speed of the boundary's upper edge is then y/√(1 + y²).

In the third, ts is the absolute temperature and qs the effective activation energy divided by Boltzmann's constant. The surface diffusivity is assumed proportional to exp(−qs/ts).
-/

open Real

namespace StressRelaxationAndBoundaryGrowthAfter

/-- The time derivative of the exponentially relaxing layer stress equals −ks times the difference between the stress and its compressive limit −SC. -/
theorem layer_stress_satisfies_relaxation_law (ts ks ST SC relax : ℝ) (hts : 0 < ts) (hks : 0 < ks) (hST : 0 < ST) (hSC : 0 < SC)
    (erelax : relax = (-SC) + (ST + SC) * exp ((-ks) * ts)) :
    deriv (fun ts ↦ (-SC) + (ST + SC) * exp ((-ks) * ts)) ts = (-ks) * (relax + SC) := by
  subst erelax
  have hder : HasDerivAt (fun ts ↦ (-SC) + (ST + SC) * exp ((-ks) * ts)) _ ts :=
    (((hasDerivAt_id' _).const_mul (-ks)).exp.const_mul (ST + SC)).const_add (-SC)
  rw [hder.deriv]
  ring

/-- The derivative of the ratio of radial growth rate to edge speed with respect to the scaled boundary height y is 1/(√(1 + y²))³. -/
theorem deriv_growth_rate_over_edge_speed (y : ℝ) (hy : 0 < y) :
    deriv (fun y ↦ y / √(1 + y ^ 2)) y = 1 / (√(1 + y ^ 2)) ^ 3 := by
  have hder : HasDerivAt (fun y ↦ y / √(1 + y ^ 2)) _ y :=
    (hasDerivAt_id' _).fun_div ((((hasDerivAt_id' _).fun_pow 2).const_add 1).sqrt (by positivity)) (by positivity)
  rw [hder.deriv]
  field_simp
  rw [Real.sq_sqrt (by positivity)]
  ring

/-- The temperature times the temperature derivative of the diffusivity exponent −qs/ts equals qs/ts. -/
theorem temperature_sensitivity_of_diffusivity_exponent (ts qs : ℝ) (hts : 0 < ts) (hqs : 0 < qs) :
    ts * deriv (fun ts ↦ (-qs) / ts) ts = qs / ts := by
  have hder : HasDerivAt (fun ts ↦ (-qs) / ts) _ ts :=
    (hasDerivAt_const _ (-qs)).fun_div (hasDerivAt_id' _) (by positivity)
  rw [hder.deriv]
  field_simp
  ring

end StressRelaxationAndBoundaryGrowthAfter
